import Mathlib

/-!
# Bounds on diffusion-limited growth in a circular window

A dilute precursor diffuses steadily, with constant coefficient D, through gas at rest to a circular window of radius a in a flat inert mask. The window consumes it at rate kC per area; C is its concentration, C₀ far away. The variable kk is κ = ka/D > 0. The mean growth rate relative to its undepleted value is η = ⟨C⟩/C₀, averaged over the window.

These facts are taken as given, with lengths in units of a. The depletion 1−C/C₀ minimises E[v] = ∫|∇v|²dV + κ∫(1−v)²dA, integrated over gas and window respectively, with minimum πκη. The harmonic trial field equal to b on the window, without flux through the mask, has E = 4b²+πκ(1−b)², which bounds η from above. The harmonic field with unit flux through the window alone has gradient integral 8/3, and Cauchy–Schwarz gives π² ≤ (8/3+π/κ)πκη, which bounds η from below.
-/

open Real

namespace BoundsOnDiffusionLimitedGrowthIn

/-- At the amplitude b = πκ/(4+πκ), the trial value E = 4b² + πκ(1−b)² divided by πκ equals 1/(1+πκ/4), the expression for the upper bound on η. -/
theorem trial_energy_ratio_eq_upper_bound (kk : ℝ) (hkk : 0 < kk) :
    (4 * (π * kk / (4 + π * kk)) ^ 2 + π * kk * (1 - π * kk / (4 + π * kk)) ^ 2) / (π * kk) = 1 / (1 + π * kk / 4) := by
  field_simp
  ring

/-- The quotient π²/((8/3+π/κ)πκ) from the uniform-flux estimate equals 1/(1+8κ/(3π)), the expression for the lower bound on η. -/
theorem cauchy_schwarz_quotient_eq_lower_bound (kk : ℝ) (hkk : 0 < kk) :
    π ^ 2 / ((8 / 3 + π / kk) * π * kk) = 1 / (1 + 8 * kk / (3 * π)) := by
  field_simp
  ring

/-- For κ > 0, the ratio of the upper to the lower bound, (1+8κ/(3π))/(1+πκ/4), has derivative (8/(3π) − π/4)/(1+πκ/4)² with respect to κ. -/
theorem deriv_upper_to_lower_bound_ratio (kk : ℝ) (hkk : 0 < kk) :
    deriv (fun kk ↦ (1 + 8 * kk / (3 * π)) / (1 + π * kk / 4)) kk = (8 / (3 * π) - π / 4) / (1 + π * kk / 4) ^ 2 := by
  have hder : HasDerivAt (fun kk ↦ (1 + 8 * kk / (3 * π)) / (1 + π * kk / 4)) _ kk :=
    ((((hasDerivAt_id' _).const_mul 8).div_const (3 * π)).const_add 1).fun_div ((((hasDerivAt_id' _).const_mul π).div_const 4).const_add 1) (by positivity)
  rw [hder.deriv]
  ring

end BoundsOnDiffusionLimitedGrowthIn
